import Mathlib

/-!
# Trap occupation and the Fermi function in tunnelling between a semiconductor and its oxide

Electrons tunnel elastically between a semiconductor and traps in its oxide. Each trap has one non-degenerate state and exchanges electrons only with semiconductor states of the same energy. The trap's occupation is fo, and the Fermi occupation of those semiconductor states is Fr. With transition rate Γ, the trap fills at the rate Γ·Fr·(1 − fo) and empties at the rate Γ·(1 − Fr)·fo.

The Fermi occupation is 1/(exp((en − mu)/th) + 1), where en is the energy of the trap and of the states it exchanges electrons with, mu is the semiconductor's Fermi level, and th > 0 is the thermal energy, Boltzmann's constant times the temperature. A small voltage shifts mu relative to en and so changes this occupation.
-/

open Real

namespace TrapOccupationAndTheFermiFunction

/-- The filling rate minus the emptying rate of a trap, both divided by Γ, equals the Fermi occupation minus the trap occupation, Fr − fo. -/
theorem filling_minus_emptying_eq_occupation_difference (fo Fr : ℝ) :
    Fr * (1 - fo) - (1 - Fr) * fo = Fr - fo := by
  ring

/-- At fixed energy en and positive thermal energy th, the derivative of the Fermi occupation F = 1/(exp((en − mu)/th) + 1) with respect to the Fermi level mu is F(1 − F)/th. -/
theorem fermi_occupation_deriv_wrt_fermi_level (th en mu : ℝ) (hth : 0 < th) :
    deriv (fun mu ↦ 1 / (exp ((en - mu) / th) + 1)) mu = 1 / (exp ((en - mu) / th) + 1) * (1 - 1 / (exp ((en - mu) / th) + 1)) / th := by
  have hder : HasDerivAt (fun mu ↦ 1 / (exp ((en - mu) / th) + 1)) _ mu :=
    (hasDerivAt_const _ 1).fun_div ((((hasDerivAt_id' _).const_sub en).div_const th).exp.add_const 1) (by positivity)
  rw [hder.deriv]
  field_simp
  ring

end TrapOccupationAndTheFermiFunction
